import Mathlib

/-!
# Langmuir adsorption of water and the separation energy of bonded oxide wafers

Two bonded oxide-covered wafers are separated reversibly at temperature Ts in water vapour, an ideal gas of partial pressure ps and chemical potential mus; ks is Boltzmann's constant. The closed interface holds no water. Each of the two opened faces has Ns identical, independent sites per area, each empty or holding one molecule with partition function zs, in equilibrium with the vapour.

The half-coverage pressure p0s is defined by x = zs·exp(mus/(ks·Ts)) = ps/p0s, and the Langmuir coverage is θ = x/(1 + x). Adsorption adds −Ns·ks·Ts·ln(1 + x) to the grand potential per area of each face. The separation work per area is therefore W = W(0) − s·ln(1 + x), where W(0) is its dry value and s = 2·Ns·ks·Ts. The theorems take these expressions as given and compute derivatives; all their variables except mus are assumed positive.
-/

open Real

namespace LangmuirAdsorptionOfWaterAndThe

/-- Minus the derivative of one face's adsorption grand potential per area with respect to the chemical potential mus, at fixed Ts, Ns and zs, equals Ns·θ, the number of adsorbed molecules per area. -/
theorem neg_deriv_grand_potential_eq_adsorbed_density (Ts Ns ks zs mus : ℝ) (hTs : 0 < Ts) (hNs : 0 < Ns) (hks : 0 < ks) (hzs : 0 < zs) :
    -deriv (fun mus ↦ (-Ns) * ks * Ts * log (1 + zs * exp (mus / (ks * Ts)))) mus = Ns * zs * exp (mus / (ks * Ts)) / (1 + zs * exp (mus / (ks * Ts))) := by
  have hder : HasDerivAt (fun mus ↦ (-Ns) * ks * Ts * log (1 + zs * exp (mus / (ks * Ts)))) _ mus :=
    (((((hasDerivAt_id' _).div_const (ks * Ts)).exp.const_mul zs).const_add 1).log (by positivity)).const_mul ((-Ns) * ks * Ts)
  rw [hder.deriv]
  field_simp

/-- At fixed water pressure ps, p0s times the derivative with respect to p0s of −ln(1 + ps/p0s), the vapour's contribution to W in units of s, equals the coverage ps/(ps + p0s). -/
theorem half_coverage_pressure_sensitivity_eq_coverage (ps p0s : ℝ) (hps : 0 < ps) (hp0s : 0 < p0s) :
    p0s * deriv (fun p0s ↦ -log (1 + ps / p0s)) p0s = ps / (ps + p0s) := by
  have hder : HasDerivAt (fun p0s ↦ -log (1 + ps / p0s)) _ p0s :=
    ((((hasDerivAt_const _ ps).fun_div (hasDerivAt_id' _) (by positivity)).const_add 1).log (by positivity)).fun_neg
  rw [hder.deriv]
  field_simp
  ring

end LangmuirAdsorptionOfWaterAndThe
